import Mathlib

/-!
# Pad lives under an ageing conditioner disc

A conditioner disc wears out polishing pads in turn. After accumulated conditioning time t it cuts at the rate w₀·exp(−t/T), with initial rate w₀ and decay time T. Groove depth is lost only through conditioning, and a pad is replaced once the depth g has been cut.

One pad uses the fraction Qs = g/(w₀T) of the disc's capacity w₀T; uu is an auxiliary positive number equal to 7·Qs. For n·Qs < 1, pad number n lasts T·ln[(1 − (n − 1)·Qs)/(1 − n·Qs)].

For a pad that starts at disc time a and has life p, the depth cut, as a fraction of the capacity, is exp(−a/T) − exp(−(a + p)/T). Fitting T to logged pad lives uses the sensitivity of this fraction's logarithm to ln T, that is, T times its derivative with respect to T at fixed a and p.
-/

open Real

namespace PadLivesUnderAnAgeingConditioner

/-- For positive n and Qs with 1 − n·Qs ≠ 0, the argument (1 − (n − 1)·Qs)/(1 − n·Qs) of the logarithm in the life of pad n equals 1 + Qs/(1 − n·Qs). -/
theorem pad_life_log_argument_eq_one_add (n uu Qs : ℝ) (hn : 0 < n) (huu : 0 < uu) (hne : 1 - n * Qs ≠ 0) (eQs : Qs = uu / 7) :
    (1 - (n - 1) * Qs) / (1 - n * Qs) = 1 + Qs / (1 - n * Qs) := by
  subst eQs
  grind

/-- For positive T, a and p and a nonzero cut fraction exp(−a/T) − exp(−(a + p)/T), T times the derivative of the fraction's logarithm with respect to T equals (a/T)·exp(−a/T) − ((a + p)/T)·exp(−(a + p)/T), all divided by that fraction. -/
theorem log_cut_fraction_sensitivity_to_decay_time (T a p : ℝ) (hT : 0 < T) (ha : 0 < a) (hp : 0 < p)
    (hne : exp ((-a) / T) - exp ((-(a + p)) / T) ≠ 0) :
    T * deriv (fun T ↦ log (exp ((-a) / T) - exp ((-(a + p)) / T))) T = (a / T * exp ((-a) / T) - (a + p) / T * exp ((-(a + p)) / T)) / (exp ((-a) / T) - exp ((-(a + p)) / T)) := by
  have hder : HasDerivAt (fun T ↦ log (exp ((-a) / T) - exp ((-(a + p)) / T))) _ T :=
    (((hasDerivAt_const _ (-a)).fun_div (hasDerivAt_id' _) (by positivity)).exp.fun_sub ((hasDerivAt_const _ (-(a + p))).fun_div (hasDerivAt_id' _) (by positivity)).exp).log hne
  rw [hder.deriv]
  field_simp
  ring

end PadLivesUnderAnAgeingConditioner
